import Mathlib

/-!
# A fluxon circling a gated superconducting island: conjugate momenta and Hamiltonian

A fluxon circles a superconducting island and its surrounding electrode with angular velocity pd, putting the electrode at potential −fs·pd, where fs = ħ/2e is the flux quantum divided by 2π. Junctions of total capacitance cj and Josephson energy ej join island and electrode. Their phase difference is dl, with time derivative dd, so the island's potential is Vs = fs·dd − fs·pd. A gate at potential vg couples to the island through the capacitance cg. Other capacitances, quasiparticles and dissipation are neglected.

The circuit Lagrangian is taken to be

Lag = cj·(fs·dd)²/2 + cg·(vg − Vs)²/2 + ej·cos dl,

with dl, dd and pd as independent variables. Ws = vg + fs·pd is the gate voltage shifted by the fluxon's motion. The momentum conjugate to dl is mom = ∂Lag/∂dd, and mom/fs is the island's charge.
-/

open Real

namespace AFluxonCirclingAGatedSuperconducting

/-- At fixed dl and dd, the derivative of the Lagrangian with respect to the fluxon's angular velocity is fs times the charge cg·(vg − Vs) on the gate plate. -/
theorem lagrangian_deriv_fluxon_angular_velocity_eq_fs_mul_gate_charge (dd dl pd cj cg fs vg ej Vs : ℝ) (hcj : 0 < cj) (hcg : 0 < cg) (hfs : 0 < fs)
    (hvg : 0 < vg) (hej : 0 < ej) (eVs : Vs = fs * dd - fs * pd) :
    deriv (fun pd ↦ cj * (fs * dd) ^ 2 / 2 + cg * (vg - (fs * dd - fs * pd)) ^ 2 / 2 + ej * cos dl) pd = fs * cg * (vg - Vs) := by
  subst eVs
  have hder : HasDerivAt (fun pd ↦ cj * (fs * dd) ^ 2 / 2 + cg * (vg - (fs * dd - fs * pd)) ^ 2 / 2 + ej * cos dl) _ pd :=
    ((((((((hasDerivAt_id' _).const_mul fs).const_sub (fs * dd)).const_sub vg).fun_pow 2).const_mul cg).div_const 2).const_add (cj * (fs * dd) ^ 2 / 2)).add_const (ej * cos dl)
  rw [hder.deriv]
  ring

/-- The momentum conjugate to the junction phase, divided by fs, equals (cj + cg)·fs·dd − cg·Ws. -/
theorem island_charge_from_conjugate_momentum (dd dl pd cj cg fs vg ej Ws mom : ℝ) (hcj : 0 < cj) (hcg : 0 < cg) (hfs : 0 < fs)
    (hvg : 0 < vg) (hej : 0 < ej) (eWs : Ws = vg + fs * pd)
    (emom : mom = deriv (fun dd ↦ cj * (fs * dd) ^ 2 / 2 + cg * (vg - (fs * dd - fs * pd)) ^ 2 / 2 + ej * cos dl) dd) :
    mom / fs = (cj + cg) * fs * dd - cg * Ws := by
  subst emom eWs
  have hder : HasDerivAt (fun dd ↦ cj * (fs * dd) ^ 2 / 2 + cg * (vg - (fs * dd - fs * pd)) ^ 2 / 2 + ej * cos dl) _ dd :=
    ((((((hasDerivAt_id' _).const_mul fs).fun_pow 2).const_mul cj).div_const 2).fun_add (((((((hasDerivAt_id' _).const_mul fs).sub_const (fs * pd)).const_sub vg).fun_pow 2).const_mul cg).div_const 2)).add_const (ej * cos dl)
  rw [hder.deriv]
  field_simp
  ring

/-- The Legendre transform of the Lagrangian with respect to dd is the sum of the charging term (mom/fs + cg·Ws)²/(2(cj + cg)), the Josephson energy −ej·cos dl and the term −cg·Ws²/2. -/
theorem island_hamiltonian_from_legendre_transform (dd dl pd cj cg fs vg ej Vs Lag Ws mom : ℝ) (hcj : 0 < cj) (hcg : 0 < cg) (hfs : 0 < fs)
    (hvg : 0 < vg) (hej : 0 < ej) (eVs : Vs = fs * dd - fs * pd)
    (eLag : Lag = cj * (fs * dd) ^ 2 / 2 + cg * (vg - Vs) ^ 2 / 2 + ej * cos dl)
    (eWs : Ws = vg + fs * pd)
    (emom : mom = deriv (fun dd ↦ cj * (fs * dd) ^ 2 / 2 + cg * (vg - (fs * dd - fs * pd)) ^ 2 / 2 + ej * cos dl) dd) :
    mom * dd - Lag = (mom / fs + cg * Ws) ^ 2 / (2 * (cj + cg)) - ej * cos dl - cg * Ws ^ 2 / 2 := by
  subst emom eWs eLag eVs
  have hder : HasDerivAt (fun dd ↦ cj * (fs * dd) ^ 2 / 2 + cg * (vg - (fs * dd - fs * pd)) ^ 2 / 2 + ej * cos dl) _ dd :=
    ((((((hasDerivAt_id' _).const_mul fs).fun_pow 2).const_mul cj).div_const 2).fun_add (((((((hasDerivAt_id' _).const_mul fs).sub_const (fs * pd)).const_sub vg).fun_pow 2).const_mul cg).div_const 2)).add_const (ej * cos dl)
  rw [hder.deriv]
  field_simp
  ring

end AFluxonCirclingAGatedSuperconducting
